import Mathlib

/-!
# Phase coexistence and switching fields of an antiferroelectric film

A uniform antiferroelectric film has two sublattices with mean polarisation P and half-difference A. At temperature Tv and field E its free energy per volume is taken as

G = alv·(Tv − T0v)·A²/2 + btv·A⁴/4 + av·P²/2 + gv·P²·A²/2 − E·P.

The antiferroelectric phase has A ≠ 0, the polarised phase A = 0.

The unit of polarisation is P_t = √(av·btv/2)/gv, that of field E_t = av·P_t, and that of energy density av·P_t². The reduced quantities are u = gv·A²/av, ff = E/E_t and rr = 2·gv·alv·(T0v − Tv)/(av·btv), which rises on cooling. For rr > 1 the transition between the phases is first order, and they coexist at the reduced field (1 + rr)/2.
-/

open Real

namespace PhaseCoexistenceAndSwitchingFieldsOf

/-- With P at its minimum for given u, the reduced energy of a state with staggered order minus that of the polarised phase at the same field equals u·(u² + (1 − rr)·u + ff² − rr)/(2(1 + u)). -/
theorem energy_relative_to_polarised_phase_factorises (u ff rr : ℝ) (hu : 0 < u) (hff : 0 < ff) (hrr : 0 < rr) :
    (u ^ 2 - rr * u - ff ^ 2 / (1 + u) + ff ^ 2) / 2 = u * (u ^ 2 + (1 - rr) * u + ff ^ 2 - rr) / (2 * (1 + u)) := by
  field_simp
  ring

/-- The temperature derivative of the coexistence field equals minus the entropy jump alv·av·u/(2·gv) divided by the polarisation jump u·P_t, as in the Clausius–Clapeyron relation. Here u is the value on the antiferroelectric side, and both jumps are taken towards the polarised phase. -/
theorem coexistence_field_slope_eq_neg_entropy_jump_div_polarisation_jump (av btv gv alv u Tv T0v : ℝ) (hav : 0 < av) (hbtv : 0 < btv) (hgv : 0 < gv)
    (halv : 0 < alv) (hu : 0 < u) (hTv : 0 < Tv) (hT0v : 0 < T0v) :
    deriv (fun Tv ↦ av * √(av * btv / 2) / gv * (1 + 2 * gv * alv * (T0v - Tv) / (av * btv)) / 2) Tv = (-(alv * av * u / (2 * gv))) / (u * √(av * btv / 2) / gv) := by
  have hder : HasDerivAt (fun Tv ↦ av * √(av * btv / 2) / gv * (1 + 2 * gv * alv * (T0v - Tv) / (av * btv)) / 2) _ Tv :=
    ((((((hasDerivAt_id' _).const_sub T0v).const_mul (2 * gv * alv)).div_const (av * btv)).const_add 1).const_mul (av * √(av * btv / 2) / gv)).div_const 2
  rw [hder.deriv]
  field_simp
  rw [Real.sq_sqrt (by positivity)]
  ring

/-- On the antiferroelectric branch, where the reduced field is p·(1 + rr/2 − p²/2) at reduced polarisation p, the field at p = √((2 + rr)/3) equals p³. -/
theorem antiferroelectric_branch_field_at_forward_switching (rr : ℝ) (hrr : 0 < rr) :
    √((2 + rr) / 3) * (1 + rr / 2 - (√((2 + rr) / 3)) ^ 2 / 2) = (√((2 + rr) / 3)) ^ 3 := by
  field_simp
  rw [Real.sq_sqrt (by positivity)]
  ring

/-- The square of the reduced forward switching field, ((2 + rr)/3)³, minus the square of the reduced coexistence field equals (rr − 1)²/12 + (rr − 1)³/27. -/
theorem forward_field_sq_sub_coexistence_field_sq (rr : ℝ) (hrr : 0 < rr) :
    ((2 + rr) / 3) ^ 3 - ((1 + rr) / 2) ^ 2 = (rr - 1) ^ 2 / 12 + (rr - 1) ^ 3 / 27 := by
  ring

end PhaseCoexistenceAndSwitchingFieldsOf
